import Mathlib

/-!
# Etch contrast of a block copolymer from its atom counts

Ions with flux Gs etch blocks A and B of a C/H/O copolymer in steady state. Both blocks have atom density ns. A repeat unit has Ns atoms, including Os oxygen atoms, each leaving as CO, and Ds remaining "free" carbon atoms, so Ds + Os carbons. Its Ohnishi parameter is Ns/Ds, written Wa for block A and Wb for B. In both blocks, removing a free carbon costs 1/Ys ions and any other atom es/Ys ions, additively. Ion balance then gives the etch rate Ys·Gs·Ns/(ns·(Ds + es·(Ns − Ds))). The etch contrast is A's rate over B's. Domains recede vertically through a film of initial thickness hs. With contrast Ss and etching lasting (1 + f) times A's clearing time (f is the overetch fraction), B's remaining height is hs·(1 − (1 + f)/Ss). The required mask height is ms.
-/

open Real

namespace EtchContrastOfABlockCopolymer

/-- Multiplying all atom counts of a repeat unit by a common positive factor ks leaves the Ohnishi parameter, total atoms over carbon minus oxygen atoms, equal to Ns/Ds. -/
theorem ohnishi_parameter_invariant_under_scaling_atom_counts (Ds Os Ns ks : ℝ) (hDs : 0 < Ds) (hOs : 0 < Os) (hNs : 0 < Ns) (hks : 0 < ks)
    (hne : ks * (Ds + Os) - ks * Os ≠ 0) :
    ks * Ns / (ks * (Ds + Os) - ks * Os) = Ns / Ds := by
  grind

/-- The Ohnishi parameter Ns/Ds equals the number of atoms per carbon atom, Ns/(Ds + Os), divided by the share of carbon that does not leave as CO, 1 − Os/(Ds + Os). -/
theorem ohnishi_parameter_factors_into_dilution_and_co_loss (Ds Os Ns : ℝ) (hDs : 0 < Ds) (hOs : 0 < Os) (hNs : 0 < Ns)
    (hne : 1 - Os / (Ds + Os) ≠ 0) :
    Ns / (Ds + Os) / (1 - Os / (Ds + Os)) = Ns / Ds := by
  grind

/-- With Wa·Ds atoms per repeat unit, the etch rate of block A given by the ion balance equals (Ys·Gs/ns)·Wa/(1 + es·(Wa − 1)). -/
theorem etch_rate_in_terms_of_ohnishi_parameter (Ds ns Ys Gs Wa es : ℝ) (hDs : 0 < Ds) (hns : 0 < ns) (hYs : 0 < Ys) (hGs : 0 < Gs)
    (hWa : 0 < Wa) (hes : 0 < es) (hne : ns * (Ds + es * (Wa * Ds - Ds)) ≠ 0)
    (hne1 : 1 + es * (Wa - 1) ≠ 0) :
    Ys * Gs * (Wa * Ds) / (ns * (Ds + es * (Wa * Ds - Ds))) = Ys * Gs / ns * Wa / (1 + es * (Wa - 1)) := by
  field_simp

/-- The ratio of the etch rates of A and B, each in units of Ys·Gs/ns, equals the ratio of Ohnishi parameters Wa/Wb times (1 + es·(Wb − 1))/(1 + es·(Wa − 1)). -/
theorem etch_contrast_with_cost_for_other_atoms (Wa Wb es : ℝ) (hWa : 0 < Wa) (hWb : 0 < Wb) (hes : 0 < es)
    (hne : Wb / (1 + es * (Wb - 1)) ≠ 0) (hne1 : 1 + es * (Wa - 1) ≠ 0)
    (hne2 : 1 + es * (Wb - 1) ≠ 0) :
    Wa / (1 + es * (Wa - 1)) / (Wb / (1 + es * (Wb - 1))) = Wa / Wb * (1 + es * (Wb - 1)) / (1 + es * (Wa - 1)) := by
  field_simp

/-- The derivative of the etch contrast with respect to the relative cost es is −(Wa/Wb)·(Wa − Wb)/(1 + es·(Wa − 1))². -/
theorem derivative_of_contrast_with_respect_to_relative_cost (Wa Wb es : ℝ) (hWa : 0 < Wa) (hWb : 0 < Wb) (hes : 0 < es) (hne : 1 + es * (Wa - 1) ≠ 0)
    (hne1 : (1 + es * (Wa - 1)) ^ 2 ≠ 0) :
    deriv (fun es ↦ Wa / Wb * (1 + es * (Wb - 1)) / (1 + es * (Wa - 1))) es = (-(Wa / Wb)) * (Wa - Wb) / (1 + es * (Wa - 1)) ^ 2 := by
  have hder : HasDerivAt (fun es ↦ Wa / Wb * (1 + es * (Wb - 1)) / (1 + es * (Wa - 1))) _ es :=
    ((((hasDerivAt_id' _).mul_const (Wb - 1)).const_add 1).const_mul (Wa / Wb)).fun_div (((hasDerivAt_id' _).mul_const (Wa - 1)).const_add 1) hne
  rw [hder.deriv]
  ring

/-- At es = 1, where every atom costs the same number of ions, the etch contrast equals 1. -/
theorem contrast_is_one_when_all_atoms_cost_the_same (Wa Wb : ℝ) (hWa : 0 < Wa) (hWb : 0 < Wb) (hne : 1 + 1 * (Wa - 1) ≠ 0) :
    Wa / Wb * (1 + 1 * (Wb - 1)) / (1 + 1 * (Wa - 1)) = 1 := by
  grind

/-- At the overetch fraction f = Ss·(1 − ms/hs) − 1, the expression for the remaining height of block B equals the required mask height ms. -/
theorem remaining_height_equals_required_height_at_limiting_overetch (hs Ss ms : ℝ) (hhs : 0 < hs) (hSs : 0 < Ss) (hms : 0 < ms) :
    hs * (1 - (1 + (Ss * (1 - ms / hs) - 1)) / Ss) = ms := by
  field_simp
  ring

end EtchContrastOfABlockCopolymer
